import Mathlib

/-!
# Second-order silanol condensation between two oxide faces

Two oxide faces in contact carry silanol groups that condense across the interface, Si–OH + HO–Si → Si–O–Si + H₂O. Each condensation consumes one silanol on each face and is irreversible. Both faces start with the same silanol density, and the anneal is isothermal with a constant rate constant.

The time since the start of the anneal is t, and c is the initial number of silanols per unit area on each face. The density of unreacted silanols on each face at time t is nt = c/(1 + kk·c·t). The rate constant kk is defined so that kk·nt² is the number of condensations per unit interface area and unit time.
-/

open Real

namespace SecondOrderSilanolCondensationBetweenTwo

/-- The silanol density on each face, n(t) = c/(1 + kk·c·t), satisfies the rate law dn/dt = −kk·n² at every time t > 0. -/
theorem silanol_density_per_face_satisfies_second_order_rate_law (t kk c nt : ℝ) (ht : 0 < t) (hkk : 0 < kk) (hc : 0 < c)
    (ent : nt = c / (1 + kk * c * t)) :
    deriv (fun t ↦ c / (1 + kk * c * t)) t = (-kk) * nt ^ 2 := by
  subst ent
  have hder : HasDerivAt (fun t ↦ c / (1 + kk * c * t)) _ t :=
    (hasDerivAt_const _ c).fun_div (((hasDerivAt_id' _).const_mul (kk * c)).const_add 1) (by positivity)
  rw [hder.deriv]
  field_simp
  ring

/-- At t = 0 the expression c/(1 + kk·c·t) for the silanol density on each face equals the initial density c. -/
theorem silanol_density_per_face_at_time_zero (kk c : ℝ) (hkk : 0 < kk) (hc : 0 < c) (hne : 1 + kk * c * 0 ≠ 0) :
    c / (1 + kk * c * 0) = c := by
  ring

end SecondOrderSilanolCondensationBetweenTwo
